import Mathlib

/-!
# Algebraic identities comparing the generalised Born equation with Poisson electrostatics

Fixed point charges sit in cavities of permittivity 1 within a uniform, ion-free solvent of relative permittivity ep. The generalised Born (GB) equation approximates Poisson's solvation energy by −(kτ/2)Σᵢⱼqᵢqⱼ/fᵢⱼ, with Coulomb constant k, τ = 1 − 1/ep and fᵢⱼ = √(r² + RᵢRⱼ·exp(−kap·r²/(RᵢRⱼ))). Here r is the distance between the two charges, kap is a parameter, and Rᵢ are the Born radii, defined in the conductor limit.

In the pair-energy theorem, s stands for f₁₂. In the theorem containing A, s and sp are two charges' distances from the centre of a spherical cavity of radius A, and ct is the cosine of the angle between their position vectors; their Born radii are A − s²/A and A − sp²/A. The multipole order n is treated as a real number. Kirkwood's series, the Poisson solution for a sphere, has coefficients cₙ = (n+1)(ep−1)/((n+1)ep+n).
-/

open Real

namespace AlgebraicIdentitiesComparingTheGeneralisedBorn

/-- The GB pair energy kq₁q₂(1/r − τ/s), divided by the screened Coulomb energy kq₁q₂/(ep·r), equals 1 + (ep − 1)(1 − r/s). The common factor kq₁q₂ is left out. -/
theorem gb_pair_energy_over_screened_coulomb (r s ep : ℝ) (hr : 0 < r) (hs : 0 < s) (hep : 0 < ep) :
    (1 / r - (1 - 1 / ep) / s) * ep * r = 1 + (ep - 1) * (1 - r / s) := by
  field_simp
  ring

/-- For a point dipole μ at the centre of a spherical cavity, the solvation energy is −kμ²/A³ times a coefficient: (1 − kap)τ/2 in GB and (ep − 1)/(2ep + 1) in Onsager's formula. For kap > 0 and ep ≠ 1, the ratio of the GB coefficient to Onsager's is (1 − kap)(1 + 1/(2ep)). -/
theorem gb_to_onsager_dipole_coefficient_ratio (kap ep : ℝ) (hkap : 0 < kap) (hep : 0 < ep) (hne : (ep - 1) / (2 * ep + 1) ≠ 0) :
    (1 - kap) / 2 * (1 - 1 / ep) / ((ep - 1) / (2 * ep + 1)) = (1 - kap) * (1 + 1 / (2 * ep)) := by
  grind

/-- At kap = 1/(2ep + 1), the GB-to-Onsager ratio (1 − kap)(1 + 1/(2ep)) equals 1. -/
theorem dipole_ratio_eq_one_at_matching_kappa (ep : ℝ) (hep : 0 < ep) :
    (1 - 1 / (2 * ep + 1)) * (1 + 1 / (2 * ep)) = 1 := by
  field_simp
  ring

/-- For two charges in a spherical cavity, with s, sp and ct positive, the squared separation given by the law of cosines plus the product of the Born radii equals A² − 2·s·sp·ct + s²·sp²/A². This is the expression under the square root in the sphere's reaction potential in the conductor limit. -/
theorem sphere_distance_sq_add_born_radii_product (s sp A ct : ℝ) (hs : 0 < s) (hsp : 0 < sp) (hA : 0 < A) (hct : 0 < ct) :
    s ^ 2 + sp ^ 2 - 2 * s * sp * ct + (A - s ^ 2 / A) * (A - sp ^ 2 / A) = A ^ 2 - 2 * s * sp * ct + s ^ 2 * sp ^ 2 / A ^ 2 := by
  field_simp
  ring

/-- The GB prefactor τ divided by a nonzero Kirkwood coefficient cₙ equals 1 + n/((n + 1)ep). -/
theorem gb_prefactor_over_kirkwood_coefficient (ep n : ℝ) (hep : 0 < ep) (hne : (n + 1) * (ep - 1) / ((n + 1) * ep + n) ≠ 0)
    (hne1 : (n + 1) * ep + n ≠ 0) (hne2 : (n + 1) * ep ≠ 0) :
    (1 - 1 / ep) / ((n + 1) * (ep - 1) / ((n + 1) * ep + n)) = 1 + n / ((n + 1) * ep) := by
  grind

/-- The induced-multipole coefficient γₙ = n(ep − 1)/((n + 1)ep + n) satisfies n(1 + γₙ) = ep·(n − (n + 1)γₙ). For n ≥ 1, this equation expresses continuity of the normal displacement at the surface of a spherical cavity in an external potential of order n. -/
theorem induced_multipole_coefficient_satisfies_displacement_condition (ep n : ℝ) (hep : 0 < ep) (hne : (n + 1) * ep + n ≠ 0) :
    n * (1 + n * (ep - 1) / ((n + 1) * ep + n)) = ep * (n - (n + 1) * n * (ep - 1) / ((n + 1) * ep + n)) := by
  grind

end AlgebraicIdentitiesComparingTheGeneralisedBorn
